import Mathlib

/-!
# Imaginary-time relaxation of a centred Gaussian in a harmonic oscillator

A harmonic oscillator with quantum ε = ħω and dimensionless coordinate x has H = (ε/2)(−∂²/∂x² + x²). It evolves in imaginary time by ∂ψ/∂τ = −(H − E_T)ψ, where E_T is a constant trial energy, and s = ετ is the dimensionless imaginary time. Consider a centred Gaussian ψ ∝ exp(−κx²/2), which is the ground state for κ = 1. Two facts are taken as premises: the evolution gives dκ/ds = 1 − κ², and the ground-state weight (squared overlap) of the normalised Gaussian is 2√κ/(1 + κ).

In the theorems, g is the initial value of (κ − 1)/(κ + 1), at s = 0; kapS is the Gaussian's parameter κ at time s; and kk is any positive value of κ.
-/

open Real

namespace ImaginaryTimeRelaxationOfACentred

/-- For s > 0 and g > 0, the function κ(s) = (1 + g·exp(−2s))/(1 − g·exp(−2s)) satisfies dκ/ds = 1 − κ² wherever its denominator is nonzero. -/
theorem gaussian_parameter_solves_riccati_equation (s g kapS : ℝ) (hs : 0 < s) (hg : 0 < g) (hne : 1 - g * exp ((-2) * s) ≠ 0)
    (ekapS : kapS = (1 + g * exp ((-2) * s)) / (1 - g * exp ((-2) * s))) :
    deriv (fun s ↦ (1 + g * exp ((-2) * s)) / (1 - g * exp ((-2) * s))) s = 1 - kapS ^ 2 := by
  subst ekapS
  have hder : HasDerivAt (fun s ↦ (1 + g * exp ((-2) * s)) / (1 - g * exp ((-2) * s))) _ s :=
    ((((hasDerivAt_id' _).const_mul (-2)).exp.const_mul g).const_add 1).fun_div ((((hasDerivAt_id' _).const_mul (-2)).exp.const_mul g).const_sub 1) hne
  rw [hder.deriv]
  grind

/-- For κ > 0, the expression 4κ/(1 + κ)², which is the square of the Gaussian's ground-state weight, equals 1 − ((κ − 1)/(κ + 1))². -/
theorem squared_ground_state_weight_identity (kk : ℝ) (hkk : 0 < kk) :
    4 * kk / (1 + kk) ^ 2 = 1 - ((kk - 1) / (kk + 1)) ^ 2 := by
  field_simp
  ring

end ImaginaryTimeRelaxationOfACentred
